import Mathlib

/-!
# Relaxation ratio and biaxial modulus of a clamped cubic film on (001) and (111)

A linearly elastic cubic film is coherently clamped to a rigid substrate with equal in-plane strain e in all directions; its upper surface is unloaded. The relaxed film has normal strain −D·e and in-plane stress M·e, defining the relaxation ratio D and biaxial modulus M.

c11, c12, c44 are the Voigt elastic constants, taken positive. Ks and kk both denote K = c11 + 2·c12. lam is Λ, which equals c11 − c12 for a (001) film and 2·c44 for a (111) film; kk and lam are taken positive. D001s, M001s and D111s, M111s are D and M for these orientations, with their explicit formulas taken as hypotheses. Hooke's law gives common formulas for both orientations, D = 2(K − Λ)/(K + 2Λ), called Dgen, and M = 3KΛ/(K + 2Λ). The theorems are algebra and calculus steps on these formulas.
-/

open Real

namespace RelaxationRatioAndBiaxialModulusOf

/-- For the relaxed (111) film, 2 − D, the volume strain divided by e, equals 12·c44/(K + 4·c44). -/
theorem volume_strain_per_misfit_111 (c11 c12 c44 D111s Ks : ℝ) (hc11 : 0 < c11) (hc12 : 0 < c12) (hc44 : 0 < c44)
    (eD111s : D111s = 2 * (c11 + 2 * c12 - 2 * c44) / (c11 + 2 * c12 + 4 * c44))
    (eKs : Ks = c11 + 2 * c12) :
    2 - D111s = 12 * c44 / (Ks + 4 * c44) := by
  subst eKs eD111s
  field_simp
  ring

/-- For the relaxed (111) film, −D − 1, the normal strain minus the in-plane strain in units of e, equals −3K/(K + 4·c44). -/
theorem normal_minus_in_plane_strain_per_misfit_111 (c11 c12 c44 D111s Ks : ℝ) (hc11 : 0 < c11) (hc12 : 0 < c12) (hc44 : 0 < c44)
    (eD111s : D111s = 2 * (c11 + 2 * c12 - 2 * c44) / (c11 + 2 * c12 + 4 * c44))
    (eKs : Ks = c11 + 2 * c12) :
    (-D111s) - 1 = (-3) * Ks / (Ks + 4 * c44) := by
  subst eKs eD111s
  field_simp
  ring

/-- With Λ = c11 − c12 and K + 2Λ ≠ 0, the common formula for D gives the (001) relaxation ratio 2·c12/c11. -/
theorem common_relaxation_ratio_reduces_to_001 (c11 c12 D001s Ks : ℝ) (hc11 : 0 < c11) (hc12 : 0 < c12) (hne : Ks + 2 * (c11 - c12) ≠ 0)
    (eD001s : D001s = 2 * c12 / c11) (eKs : Ks = c11 + 2 * c12) :
    2 * (Ks - (c11 - c12)) / (Ks + 2 * (c11 - c12)) = D001s := by
  subst eKs eD001s
  ring

/-- With Λ = c11 − c12 and K + 2Λ ≠ 0, the common formula for M gives the (001) biaxial modulus c11 + c12 − 2·c12²/c11. -/
theorem common_biaxial_modulus_reduces_to_001 (c11 c12 Ks M001s : ℝ) (hc11 : 0 < c11) (hc12 : 0 < c12) (hne : Ks + 2 * (c11 - c12) ≠ 0)
    (eKs : Ks = c11 + 2 * c12) (eM001s : M001s = c11 + c12 - 2 * c12 ^ 2 / c11) :
    3 * Ks * (c11 - c12) / (Ks + 2 * (c11 - c12)) = M001s := by
  subst eM001s eKs
  field_simp
  ring

/-- With Λ = 2·c44, the common formula for D gives the (111) relaxation ratio 2(c11 + 2·c12 − 2·c44)/(c11 + 2·c12 + 4·c44). -/
theorem common_relaxation_ratio_reduces_to_111 (c11 c12 c44 D111s Ks : ℝ) (hc11 : 0 < c11) (hc12 : 0 < c12) (hc44 : 0 < c44)
    (eD111s : D111s = 2 * (c11 + 2 * c12 - 2 * c44) / (c11 + 2 * c12 + 4 * c44))
    (eKs : Ks = c11 + 2 * c12) :
    2 * (Ks - 2 * c44) / (Ks + 2 * (2 * c44)) = D111s := by
  subst eKs eD111s
  ring

/-- With Λ = 2·c44, the common formula for M gives the (111) biaxial modulus 6·c44·(c11 + 2·c12)/(c11 + 2·c12 + 4·c44). -/
theorem common_biaxial_modulus_reduces_to_111 (c11 c12 c44 Ks M111s : ℝ) (hc11 : 0 < c11) (hc12 : 0 < c12) (hc44 : 0 < c44)
    (eKs : Ks = c11 + 2 * c12)
    (eM111s : M111s = 6 * c44 * (c11 + 2 * c12) / (c11 + 2 * c12 + 4 * c44)) :
    3 * Ks * (2 * c44) / (Ks + 2 * (2 * c44)) = M111s := by
  subst eM111s eKs
  ring

/-- At fixed K, the derivative of the relaxation ratio D = 2(K − Λ)/(K + 2Λ) with respect to Λ is −6K/(K + 2Λ)². -/
theorem relaxation_ratio_derivative_in_lambda (kk lam : ℝ) (hkk : 0 < kk) (hlam : 0 < lam) :
    deriv (fun lam ↦ 2 * (kk - lam) / (kk + 2 * lam)) lam = (-6) * kk / (kk + 2 * lam) ^ 2 := by
  have hder : HasDerivAt (fun lam ↦ 2 * (kk - lam) / (kk + 2 * lam)) _ lam :=
    (((hasDerivAt_id' _).const_sub kk).const_mul 2).fun_div (((hasDerivAt_id' _).const_mul 2).const_add kk) (by positivity)
  rw [hder.deriv]
  ring

/-- At fixed K, the derivative of the biaxial modulus M = 3KΛ/(K + 2Λ) with respect to Λ is 3K²/(K + 2Λ)². -/
theorem biaxial_modulus_derivative_in_lambda (kk lam : ℝ) (hkk : 0 < kk) (hlam : 0 < lam) :
    deriv (fun lam ↦ 3 * kk * lam / (kk + 2 * lam)) lam = 3 * kk ^ 2 / (kk + 2 * lam) ^ 2 := by
  have hder : HasDerivAt (fun lam ↦ 3 * kk * lam / (kk + 2 * lam)) _ lam :=
    ((hasDerivAt_id' _).const_mul (3 * kk)).fun_div (((hasDerivAt_id' _).const_mul 2).const_add kk) (by positivity)
  rw [hder.deriv]
  ring

/-- With the common formula for D, the volume strain of the relaxed film divided by e, 2 − D, equals 6Λ/(K + 2Λ). -/
theorem volume_strain_per_misfit_both_orientations (kk lam Dgen : ℝ) (hkk : 0 < kk) (hlam : 0 < lam)
    (eDgen : Dgen = 2 * (kk - lam) / (kk + 2 * lam)) :
    2 - Dgen = 6 * lam / (kk + 2 * lam) := by
  subst eDgen
  field_simp
  ring

end RelaxationRatioAndBiaxialModulusOf
